import Mathlib

/-!
# Temperature and barrier dependence of precursor-mediated dissociative sticking

A diatomic molecule striking a bare metal surface at temperature T is trapped with probability a as a precursor at the surface temperature. It then desorbs at rate ν_r·exp(−Er/kT) or dissociates irreversibly at rate ν_d·exp(−Ed/kT). The barriers Er (desorption) and Ed (dissociation) are measured from the precursor's energy minimum. There is no direct dissociation, and a, the prefactors and the barriers are independent of T.

Under these premises the dissociation probability per incident molecule at zero coverage is S₀ = a·s, where s = 1/(1 + rho·exp(−D/th)) is the fraction of precursors that dissociate. The theorems take this expression as given and compute its derivatives. Here rho = ν_r/ν_d is the prefactor ratio, th = kT is the thermal energy (k is Boltzmann's constant), D = Er − Ed is the barrier difference, and x = D/th.
-/

open Real

namespace TemperatureAndBarrierDependenceOfPrecursor

/-- For positive rho and th, the derivative of the dissociating fraction s with respect to the thermal energy th = kT is −s(1 − s)·D/th². -/
theorem dissociating_fraction_deriv_thermal_energy (rho th D : ℝ) (hrho : 0 < rho) (hth : 0 < th) :
    deriv (fun th ↦ 1 / (1 + rho * exp ((-D) / th))) th = (-(1 / (1 + rho * exp ((-D) / th)))) * (1 - 1 / (1 + rho * exp ((-D) / th))) * D / th ^ 2 := by
  have hder : HasDerivAt (fun th ↦ 1 / (1 + rho * exp ((-D) / th))) _ th :=
    (hasDerivAt_const _ 1).fun_div ((((hasDerivAt_const _ (-D)).fun_div (hasDerivAt_id' _) (by positivity)).exp.const_mul rho).const_add 1) (by positivity)
  rw [hder.deriv]
  field_simp
  ring

/-- For positive rho, th and Ed, the derivative of s with respect to the desorption barrier Er, taken at Er = 0, is s_r(1 − s_r)/th. Here s_r = 1/(1 + rho·exp(Ed/th)) is the value of s at Er = 0. -/
theorem dissociating_fraction_slope_at_zero_desorption_barrier (rho th Ed : ℝ) (hrho : 0 < rho) (hth : 0 < th) (hEd : 0 < Ed) :
    deriv (fun Er ↦ 1 / (1 + rho * exp ((Ed - Er) / th))) 0 = 1 / (1 + rho * exp (Ed / th)) * (1 - 1 / (1 + rho * exp (Ed / th))) / th := by
  have hder : HasDerivAt (fun Er ↦ 1 / (1 + rho * exp ((Ed - Er) / th))) _ 0 :=
    (hasDerivAt_const _ 1).fun_div (((((hasDerivAt_id' _).const_sub Ed).div_const th).exp.const_mul rho).const_add 1) (by positivity)
  rw [hder.deriv]
  field_simp
  ring

/-- For positive rho, th and Er, the derivative of s with respect to the dissociation barrier Ed, taken at Ed = 0, is −s_d(1 − s_d)/th. Here s_d = 1/(1 + rho·exp(−Er/th)) is the value of s at Ed = 0. -/
theorem dissociating_fraction_slope_at_zero_dissociation_barrier (rho th Er : ℝ) (hrho : 0 < rho) (hth : 0 < th) (hEr : 0 < Er) :
    deriv (fun Ed ↦ 1 / (1 + rho * exp ((Ed - Er) / th))) 0 = (-(1 / (1 + rho * exp ((-Er) / th)))) * (1 - 1 / (1 + rho * exp ((-Er) / th))) / th := by
  have hder : HasDerivAt (fun Ed ↦ 1 / (1 + rho * exp ((Ed - Er) / th))) _ 0 :=
    (hasDerivAt_const _ 1).fun_div (((((hasDerivAt_id' _).sub_const Er).div_const th).exp.const_mul rho).const_add 1) (by positivity)
  rw [hder.deriv]
  field_simp
  ring

/-- For positive rho, the derivative of s with respect to x = (Er − Ed)/kT, taken at the high-temperature limit x = 0, is rho/(1 + rho)². -/
theorem dissociating_fraction_first_order_high_temperature_coefficient (rho : ℝ) (hrho : 0 < rho) :
    deriv (fun x ↦ 1 / (1 + rho * exp (-x))) 0 = rho / (1 + rho) ^ 2 := by
  have hder : HasDerivAt (fun x ↦ 1 / (1 + rho * exp (-x))) _ 0 :=
    (hasDerivAt_const _ 1).fun_div (((hasDerivAt_id' _).fun_neg.exp.const_mul rho).const_add 1) (by positivity)
  rw [hder.deriv]
  norm_num

end TemperatureAndBarrierDependenceOfPrecursor
